import Mathlib

/-!
# Trapped charge sheet in an oxide: fields and voltages for both injection polarities

A planar oxide of thickness Lt and uniform permittivity ep lies between silicon (potential zero) and a gate. It holds only a fixed sheet of trapped electrons at distance Xs from the silicon, with charge −Qs per unit area (Qs = qN for N electrons per area, q the elementary charge). Vx is the voltage across the oxide. The sheet potential is un = Xs·Vx/Lt − Qs·Xs·(Lt − Xs)/(ep·Lt); the last three theorems insert particular voltages into this expression. The layers on the silicon and gate sides have capacitances per area ep/Xs and ep/(Lt − Xs). Slopes of the potential are taken from silicon towards gate. Ec is the magnitude of the field at the cathode: the silicon for positive voltage, the gate for negative voltage. A fixed tunnelling current fixes Ec, provided the sheet lies beyond the tunnelling distance. Without trapped charge, the voltage magnitude is Ec·Lt.
-/

open Real

namespace TrappedChargeSheetInAnOxide

/-- For a positive oxide voltage Vx, the potential un satisfies Gauss's law at the sheet: the charges on the two layer capacitances add up to the sheet charge −Qs. -/
theorem sheet_potential_satisfies_gauss_law (Lt Xs ep Qs Vx un : ℝ) (hLt : 0 < Lt) (hXs : 0 < Xs) (hep : 0 < ep) (hQs : 0 < Qs)
    (hVx : 0 < Vx) (hne : Lt - Xs ≠ 0)
    (eun : un = Xs * Vx / Lt - Qs * Xs * (Lt - Xs) / (ep * Lt)) :
    ep / Xs * un + ep / (Lt - Xs) * (un - Vx) = -Qs := by
  subst eun
  field_simp
  ring

/-- For a positive oxide voltage Vx, the potential slope between the silicon and the sheet is the mean slope Vx/Lt minus (Qs/ep)·(Lt − Xs)/Lt. -/
theorem silicon_side_potential_slope (Lt Xs ep Qs Vx un : ℝ) (hLt : 0 < Lt) (hXs : 0 < Xs) (hep : 0 < ep) (hQs : 0 < Qs)
    (hVx : 0 < Vx) (eun : un = Xs * Vx / Lt - Qs * Xs * (Lt - Xs) / (ep * Lt)) :
    un / Xs = Vx / Lt - Qs / ep * (Lt - Xs) / Lt := by
  subst eun
  field_simp

/-- For a positive oxide voltage Vx, the potential slope between the sheet and the gate is the mean slope Vx/Lt plus (Qs/ep)·Xs/Lt. -/
theorem gate_side_potential_slope (Lt Xs ep Qs Vx un : ℝ) (hLt : 0 < Lt) (hXs : 0 < Xs) (hep : 0 < ep) (hQs : 0 < Qs)
    (hVx : 0 < Vx) (hne : Lt - Xs ≠ 0)
    (eun : un = Xs * Vx / Lt - Qs * Xs * (Lt - Xs) / (ep * Lt)) :
    (Vx - un) / (Lt - Xs) = Vx / Lt + Qs / ep * Xs / Lt := by
  subst eun
  field_simp
  ring

/-- At the oxide voltage Ec·Lt + Qs·(Lt − Xs)/ep, the potential slope on the silicon side equals Ec, the cathode field of the uncharged oxide at the voltage Ec·Lt. -/
theorem silicon_injection_shift_restores_cathode_field (Lt Xs ep Qs Ec : ℝ) (hLt : 0 < Lt) (hXs : 0 < Xs) (hep : 0 < ep) (hQs : 0 < Qs)
    (hEc : 0 < Ec) :
    (Xs * (Ec * Lt + Qs * (Lt - Xs) / ep) / Lt - Qs * Xs * (Lt - Xs) / (ep * Lt)) / Xs = Ec := by
  field_simp
  ring

/-- At the oxide voltage −(Ec·Lt + Qs·Xs/ep), the potential slope on the gate side equals −Ec, so the field at the gate cathode has magnitude Ec. -/
theorem gate_injection_shift_restores_cathode_field (Lt Xs ep Qs Ec : ℝ) (hLt : 0 < Lt) (hXs : 0 < Xs) (hep : 0 < ep) (hQs : 0 < Qs)
    (hEc : 0 < Ec) (hne : Lt - Xs ≠ 0) :
    (-((-(Ec * Lt + Qs * Xs / ep)) - (Xs * (-(Ec * Lt + Qs * Xs / ep)) / Lt - Qs * Xs * (Lt - Xs) / (ep * Lt)))) / (Lt - Xs) = Ec := by
  field_simp
  ring

/-- At the oxide voltage Qs·(Lt − Xs)/ep, the potential slope on the silicon side is zero: adding it to Ec leaves Ec unchanged. -/
theorem silicon_side_slope_vanishes_at_flat_band_voltage (Lt Xs ep Qs Ec : ℝ) (hLt : 0 < Lt) (hXs : 0 < Xs) (hep : 0 < ep) (hQs : 0 < Qs)
    (hEc : 0 < Ec) :
    (Xs * (Qs * (Lt - Xs) / ep) / Lt - Qs * Xs * (Lt - Xs) / (ep * Lt)) / Xs + Ec = Ec := by
  ring

end TrappedChargeSheetInAnOxide
